import Mathlib

/-!
# Channel potential and axial field at a dummy gate of a NAND string

In a NAND string, a dummy gate covers 0 < x < Ls, adjoining two semi-infinite gates. The field in the dielectric is radial. The depleted channel's potential φ(x) is bounded, uniform over the cross-section, and obeys l²·d²φ/dx² = φ − U, where l is the electrostatic length. The effective gate potential U is 0 on the left, Us under the dummy and Vs on the right. Superposing two step responses gives three branches of φ:

left: Us·exp(x/l)/2 + (Vs−Us)·exp((x−Ls)/l)/2
middle: Us·(1−exp(−x/l)/2) + (Vs−Us)·exp((x−Ls)/l)/2
right: Us·(1−exp(−x/l)/2) + (Vs−Us)·(1−exp(−(x−Ls)/l)/2)

The slope dφ/dx is minus the axial field; gB denotes the middle branch's slope at x. Without a dummy, the single step Vs gives the peak field Vs/(2l). The theorems take l, Ls, Vs and Us positive.
-/

open Real

namespace ChannelPotentialAndAxialFieldAt

/-- The left and middle branches of the channel potential have the same value at the dummy's left edge, x = 0. -/
theorem potential_matches_at_left_edge (l Ls Vs Us : ℝ) (hl : 0 < l) (hLs : 0 < Ls) (hVs : 0 < Vs) (hUs : 0 < Us) :
    Us * exp (0 / l) / 2 + (Vs - Us) * exp ((0 - Ls) / l) / 2 = Us * (1 - exp ((-0) / l) / 2) + (Vs - Us) * exp ((0 - Ls) / l) / 2 := by
  simp
  ring

/-- The middle and right branches of the channel potential have the same value at the dummy's right edge, x = Ls. -/
theorem potential_matches_at_right_edge (l Ls Vs Us : ℝ) (hl : 0 < l) (hLs : 0 < Ls) (hVs : 0 < Vs) (hUs : 0 < Us) :
    Us * (1 - exp ((-Ls) / l) / 2) + (Vs - Us) * exp ((Ls - Ls) / l) / 2 = Us * (1 - exp ((-Ls) / l) / 2) + (Vs - Us) * (1 - exp ((-(Ls - Ls)) / l) / 2) := by
  simp
  ring

/-- The left and middle branches of the channel potential have the same slope, and so the same axial field, at x = 0. -/
theorem slope_matches_at_left_edge (l Ls Vs Us : ℝ) (hl : 0 < l) (hLs : 0 < Ls) (hVs : 0 < Vs) (hUs : 0 < Us) :
    deriv (fun x ↦ Us * exp (x / l) / 2 + (Vs - Us) * exp ((x - Ls) / l) / 2) 0 = deriv (fun x ↦ Us * (1 - exp ((-x) / l) / 2) + (Vs - Us) * exp ((x - Ls) / l) / 2) 0 := by
  have hder1 : HasDerivAt (fun x ↦ Us * exp (x / l) / 2 + (Vs - Us) * exp ((x - Ls) / l) / 2) _ 0 :=
    ((((hasDerivAt_id' _).div_const l).exp.const_mul Us).div_const 2).fun_add (((((hasDerivAt_id' _).sub_const Ls).div_const l).exp.const_mul (Vs - Us)).div_const 2)
  have hder2 : HasDerivAt (fun x ↦ Us * (1 - exp ((-x) / l) / 2) + (Vs - Us) * exp ((x - Ls) / l) / 2) _ 0 :=
    (((((hasDerivAt_id' _).fun_neg.div_const l).exp.div_const 2).const_sub 1).const_mul Us).fun_add (((((hasDerivAt_id' _).sub_const Ls).div_const l).exp.const_mul (Vs - Us)).div_const 2)
  rw [hder1.deriv, hder2.deriv]
  ring

/-- The right and middle branches of the channel potential have the same slope, and so the same axial field, at x = Ls. -/
theorem slope_matches_at_right_edge (l Ls Vs Us : ℝ) (hl : 0 < l) (hLs : 0 < Ls) (hVs : 0 < Vs) (hUs : 0 < Us) :
    deriv (fun x ↦ Us * (1 - exp ((-x) / l) / 2) + (Vs - Us) * (1 - exp ((-(x - Ls)) / l) / 2)) Ls = deriv (fun x ↦ Us * (1 - exp ((-x) / l) / 2) + (Vs - Us) * exp ((x - Ls) / l) / 2) Ls := by
  have hder1 : HasDerivAt (fun x ↦ Us * (1 - exp ((-x) / l) / 2) + (Vs - Us) * (1 - exp ((-(x - Ls)) / l) / 2)) _ Ls :=
    (((((hasDerivAt_id' _).fun_neg.div_const l).exp.div_const 2).const_sub 1).const_mul Us).fun_add ((((((hasDerivAt_id' _).sub_const Ls).fun_neg.div_const l).exp.div_const 2).const_sub 1).const_mul (Vs - Us))
  have hder2 : HasDerivAt (fun x ↦ Us * (1 - exp ((-x) / l) / 2) + (Vs - Us) * exp ((x - Ls) / l) / 2) _ Ls :=
    (((((hasDerivAt_id' _).fun_neg.div_const l).exp.div_const 2).const_sub 1).const_mul Us).fun_add (((((hasDerivAt_id' _).sub_const Ls).div_const l).exp.const_mul (Vs - Us)).div_const 2)
  rw [hder1.deriv, hder2.deriv]
  ring

/-- At x > 0, the slope of the middle branch, which describes the potential under the dummy, is (Us·exp(−x/l) + (Vs − Us)·exp(−(Ls − x)/l))/(2l). -/
theorem slope_under_dummy_is_sum_of_two_exponentials (x l Ls Vs Us gB : ℝ) (hx : 0 < x) (hl : 0 < l) (hLs : 0 < Ls) (hVs : 0 < Vs)
    (hUs : 0 < Us)
    (egB : gB = deriv (fun x ↦ Us * (1 - exp ((-x) / l) / 2) + (Vs - Us) * exp ((x - Ls) / l) / 2) x) :
    gB = (Us * exp ((-x) / l) + (Vs - Us) * exp ((-(Ls - x)) / l)) / (2 * l) := by
  subst egB
  have hder : HasDerivAt (fun x ↦ Us * (1 - exp ((-x) / l) / 2) + (Vs - Us) * exp ((x - Ls) / l) / 2) _ x :=
    (((((hasDerivAt_id' _).fun_neg.div_const l).exp.div_const 2).const_sub 1).const_mul Us).fun_add (((((hasDerivAt_id' _).sub_const Ls).div_const l).exp.const_mul (Vs - Us)).div_const 2)
  rw [hder.deriv]
  ring

/-- At x = 0, the slope of the middle branch is Vs·(1 + exp(−Ls/l))/(4l) plus (1 − exp(−Ls/l))/(2l) times the offset Us − Vs/2 of the dummy potential from the halfway value. -/
theorem left_edge_slope_in_terms_of_offset_from_halfway (l Ls Vs Us : ℝ) (hl : 0 < l) (hLs : 0 < Ls) (hVs : 0 < Vs) (hUs : 0 < Us) :
    deriv (fun x ↦ Us * (1 - exp ((-x) / l) / 2) + (Vs - Us) * exp ((x - Ls) / l) / 2) 0 = Vs * (1 + exp ((-Ls) / l)) / (4 * l) + (1 - exp ((-Ls) / l)) * (Us - Vs / 2) / (2 * l) := by
  have hder : HasDerivAt (fun x ↦ Us * (1 - exp ((-x) / l) / 2) + (Vs - Us) * exp ((x - Ls) / l) / 2) _ 0 :=
    (((((hasDerivAt_id' _).fun_neg.div_const l).exp.div_const 2).const_sub 1).const_mul Us).fun_add (((((hasDerivAt_id' _).sub_const Ls).div_const l).exp.const_mul (Vs - Us)).div_const 2)
  rw [hder.deriv]
  simp
  ring

/-- At x = Ls, the slope of the middle branch is Vs·(1 + exp(−Ls/l))/(4l) minus (1 − exp(−Ls/l))/(2l) times the offset Us − Vs/2 of the dummy potential from the halfway value. -/
theorem right_edge_slope_in_terms_of_offset_from_halfway (l Ls Vs Us : ℝ) (hl : 0 < l) (hLs : 0 < Ls) (hVs : 0 < Vs) (hUs : 0 < Us) :
    deriv (fun x ↦ Us * (1 - exp ((-x) / l) / 2) + (Vs - Us) * exp ((x - Ls) / l) / 2) Ls = Vs * (1 + exp ((-Ls) / l)) / (4 * l) - (1 - exp ((-Ls) / l)) * (Us - Vs / 2) / (2 * l) := by
  have hder : HasDerivAt (fun x ↦ Us * (1 - exp ((-x) / l) / 2) + (Vs - Us) * exp ((x - Ls) / l) / 2) _ Ls :=
    (((((hasDerivAt_id' _).fun_neg.div_const l).exp.div_const 2).const_sub 1).const_mul Us).fun_add (((((hasDerivAt_id' _).sub_const Ls).div_const l).exp.const_mul (Vs - Us)).div_const 2)
  rw [hder.deriv]
  simp
  ring

/-- The slope of the middle branch at x = 0, minus the single-step peak field Vs/(2l), equals (1 − exp(−Ls/l))·(Us − Vs)/(2l). -/
theorem left_edge_slope_minus_single_step_peak_field (l Ls Vs Us : ℝ) (hl : 0 < l) (hLs : 0 < Ls) (hVs : 0 < Vs) (hUs : 0 < Us) :
    deriv (fun x ↦ Us * (1 - exp ((-x) / l) / 2) + (Vs - Us) * exp ((x - Ls) / l) / 2) 0 - Vs / (2 * l) = (1 - exp ((-Ls) / l)) * (Us - Vs / 2 - Vs / 2) / (2 * l) := by
  have hder : HasDerivAt (fun x ↦ Us * (1 - exp ((-x) / l) / 2) + (Vs - Us) * exp ((x - Ls) / l) / 2) _ 0 :=
    (((((hasDerivAt_id' _).fun_neg.div_const l).exp.div_const 2).const_sub 1).const_mul Us).fun_add (((((hasDerivAt_id' _).sub_const Ls).div_const l).exp.const_mul (Vs - Us)).div_const 2)
  rw [hder.deriv]
  simp
  ring

end ChannelPotentialAndAxialFieldAt
